import Mathlib

/-!
# Derivative coupling at a linear singlet–triplet crossing with varying spin–orbit coupling

A singlet and a triplet state of a diatomic molecule with fixed axis cross; x is the bond length minus its value at the crossing. The singlet minus triplet energy is g·x. The spin–orbit coupling λ(x) equals v at x = 0. The spin-pure states have no derivative coupling, so that of the adiabatic states is τ = −dθ/dx, where 2θ is the polar angle of (g·x, 2λ).

For exponential coupling, We = λ(x) = v·exp(−k·x), with decay constant k. For linear coupling, λ(x) = v + k·x, k is instead the slope; Gs = √(g² + 4k²), and xs = −4vk/Gs² is the position of the minimum adiabatic gap. In the linear case, y = g·x/(2v) is the reduced displacement, q = 2k/g is the reduced slope, and τ in units of g/(4v) is 1/(y² + (1 + q·y)²).
-/

open Real

namespace DerivativeCouplingAtALinearSinglet

/-- For λ(x) = v·exp(−k·x) with x, v, g and k positive, the mixing angle θ = (π/2 − arctan(g·x/(2λ)))/2 satisfies −dθ/dx = g·(λ − x·dλ/dx)/(g²x² + 4λ²). -/
theorem derivative_coupling_for_exponential_spin_orbit_coupling (x v g k We : ℝ) (hx : 0 < x) (hv : 0 < v) (hg : 0 < g) (hk : 0 < k)
    (eWe : We = v * exp ((-k) * x)) :
    -deriv (fun x ↦ (π / 2 - arctan (g * x / (2 * (v * exp ((-k) * x))))) / 2) x = g * (We - x * deriv (fun x ↦ v * exp ((-k) * x)) x) / (g ^ 2 * x ^ 2 + 4 * We ^ 2) := by
  subst eWe
  have hder1 : HasDerivAt (fun x ↦ (π / 2 - arctan (g * x / (2 * (v * exp ((-k) * x))))) / 2) _ x :=
    ((((hasDerivAt_id' _).const_mul g).fun_div ((((hasDerivAt_id' _).const_mul (-k)).exp.const_mul v).const_mul 2) (by positivity)).arctan.const_sub (π / 2)).div_const 2
  have hder2 : HasDerivAt (fun x ↦ v * exp ((-k) * x)) _ x :=
    ((hasDerivAt_id' _).const_mul (-k)).exp.const_mul v
  rw [hder1.deriv, hder2.deriv]
  field_simp
  ring

/-- For linear coupling, the reduced derivative coupling 1/(y² + (1 + q·y)²) has derivative −2y/(1 + y²)² with respect to the reduced slope q at q = 0. -/
theorem first_order_change_of_derivative_coupling_with_slope (y : ℝ) (hne : y ^ 2 + (1 + 0 * y) ^ 2 ≠ 0) (hne1 : (1 + y ^ 2) ^ 2 ≠ 0) :
    deriv (fun q ↦ 1 / (y ^ 2 + (1 + q * y) ^ 2)) 0 = (-2) * y / (1 + y ^ 2) ^ 2 := by
  have hder : HasDerivAt (fun q ↦ 1 / (y ^ 2 + (1 + q * y) ^ 2)) _ 0 :=
    (hasDerivAt_const _ 1).fun_div (((((hasDerivAt_id' _).mul_const y).const_add 1).fun_pow 2).const_add (y ^ 2)) (by positivity)
  rw [hder.deriv]
  ring

/-- Omitting −x·dλ/dx from the numerator of τ gives, for linear coupling, the reduced expression (1 + q·y)/(y² + (1 + q·y)²). Its derivative with respect to q at q = 0 is y·(y² − 1)/(1 + y²)². -/
theorem first_order_change_when_slope_term_is_omitted (y : ℝ) (hne : y ^ 2 + (1 + 0 * y) ^ 2 ≠ 0) (hne1 : (1 + y ^ 2) ^ 2 ≠ 0) :
    deriv (fun q ↦ (1 + q * y) / (y ^ 2 + (1 + q * y) ^ 2)) 0 = y * (y ^ 2 - 1) / (1 + y ^ 2) ^ 2 := by
  have hder : HasDerivAt (fun q ↦ (1 + q * y) / (y ^ 2 + (1 + q * y) ^ 2)) _ 0 :=
    (((hasDerivAt_id' _).mul_const y).const_add 1).fun_div (((((hasDerivAt_id' _).mul_const y).const_add 1).fun_pow 2).const_add (y ^ 2)) (by positivity)
  rw [hder.deriv]
  ring

/-- For linear coupling with x, v, g and k positive, the squared adiabatic gap g²x² + 4(v + k·x)² equals Gs²·(x − xs)² + 4v²g²/Gs². -/
theorem squared_gap_for_linear_coupling_as_completed_square (x v g k Gs xs : ℝ) (hx : 0 < x) (hv : 0 < v) (hg : 0 < g) (hk : 0 < k)
    (eGs : Gs = √(g ^ 2 + 4 * k ^ 2)) (exs : xs = (-4) * v * k / Gs ^ 2) :
    g ^ 2 * x ^ 2 + 4 * (v + k * x) ^ 2 = Gs ^ 2 * (x - xs) ^ 2 + 4 * v ^ 2 * g ^ 2 / Gs ^ 2 := by
  subst exs eGs
  field_simp
  rw [Real.sq_sqrt (by positivity)]
  ring

end DerivativeCouplingAtALinearSinglet
